import Mathlib

/-!
# Retention temperature of a phase-change memory cell from Arrhenius data

A phase-change memory cell loses its state when a fixed fraction of an amorphous region has crystallised. Temperature is constant during each bake or storage period and changes only the rate of crystallisation, which follows the Arrhenius law. The failure time at absolute temperature T1 is then tz · exp(ea / (ks · T1)), where ea is the activation energy per event, ks the Boltzmann constant and tz the temperature-independent prefactor of the failure time.

A bake at temperature Ts gives the failure time ta. The retention temperature TLs is the temperature at which the failure time is tb, the required lifetime. It obeys 1/TLs = 1/Ts + (ks/ea) · log(tb/ta), where log is the natural logarithm.
-/

open Real

namespace RetentionTemperatureOfAPhaseChange

/-- The reciprocal formula for the retention temperature is rewritten as the bake temperature Ts divided by 1 + (ks · Ts/ea) · log(tb/ta). -/
theorem retention_temperature_explicit_form (ea ks ta tb Ts TLs : ℝ) (hea : 0 < ea) (hks : 0 < ks) (hta : 0 < ta) (htb : 0 < tb)
    (hTs : 0 < Ts) (hne : 1 / Ts + ks / ea * log (tb / ta) ≠ 0)
    (hne1 : 1 + ks * Ts / ea * log (tb / ta) ≠ 0)
    (eTLs : TLs = 1 / (1 / Ts + ks / ea * log (tb / ta))) :
    TLs = Ts / (1 + ks * Ts / ea * log (tb / ta)) := by
  subst eTLs
  field_simp

/-- The derivative of the natural logarithm of the Arrhenius failure time with respect to the temperature T1 is −ea/(ks · T1²). -/
theorem deriv_log_failure_time_wrt_temperature (ea ks tz T1 : ℝ) (hea : 0 < ea) (hks : 0 < ks) (htz : 0 < tz) (hT1 : 0 < T1) :
    deriv (fun T1 ↦ log (tz * exp (ea / (ks * T1)))) T1 = (-ea) / (ks * T1 ^ 2) := by
  have hder : HasDerivAt (fun T1 ↦ log (tz * exp (ea / (ks * T1)))) _ T1 :=
    (((hasDerivAt_const _ ea).fun_div ((hasDerivAt_id' _).const_mul ks) (by positivity)).exp.const_mul tz).log (by positivity)
  rw [hder.deriv]
  field_simp
  ring

/-- With the bake temperature and both times held fixed, the derivative of the retention temperature with respect to the activation energy is (TLs/ea) · (1 − TLs/Ts). -/
theorem deriv_retention_temperature_wrt_activation_energy (ea ks ta tb Ts TLs : ℝ) (hea : 0 < ea) (hks : 0 < ks) (hta : 0 < ta) (htb : 0 < tb)
    (hTs : 0 < Ts) (hne : 1 / Ts + ks / ea * log (tb / ta) ≠ 0)
    (eTLs : TLs = 1 / (1 / Ts + ks / ea * log (tb / ta))) :
    deriv (fun ea ↦ 1 / (1 / Ts + ks / ea * log (tb / ta))) ea = TLs / ea * (1 - TLs / Ts) := by
  subst eTLs
  have hder : HasDerivAt (fun ea ↦ 1 / (1 / Ts + ks / ea * log (tb / ta))) _ ea :=
    (hasDerivAt_const _ 1).fun_div ((((hasDerivAt_const _ ks).fun_div (hasDerivAt_id' _) (by positivity)).mul_const (log (tb / ta))).const_add (1 / Ts)) hne
  rw [hder.deriv]
  grind

/-- The bake failure time ta multiplied by the derivative of the retention temperature with respect to ta equals ks · TLs²/ea, with the other inputs held fixed. -/
theorem bake_time_mul_deriv_retention_temperature (ea ks ta tb Ts TLs : ℝ) (hea : 0 < ea) (hks : 0 < ks) (hta : 0 < ta) (htb : 0 < tb)
    (hTs : 0 < Ts) (hne : 1 / Ts + ks / ea * log (tb / ta) ≠ 0)
    (eTLs : TLs = 1 / (1 / Ts + ks / ea * log (tb / ta))) :
    ta * deriv (fun ta ↦ 1 / (1 / Ts + ks / ea * log (tb / ta))) ta = ks * TLs ^ 2 / ea := by
  subst eTLs
  have hder : HasDerivAt (fun ta ↦ 1 / (1 / Ts + ks / ea * log (tb / ta))) _ ta :=
    (hasDerivAt_const _ 1).fun_div (((((hasDerivAt_const _ tb).fun_div (hasDerivAt_id' _) (by positivity)).log (by positivity)).const_mul (ks / ea)).const_add (1 / Ts)) hne
  rw [hder.deriv]
  field_simp
  ring

end RetentionTemperatureOfAPhaseChange
